import Mathlib

/-!
# Surface strain of a graded SiGe buffer in the linear glide model

A graded SiGe layer grows at rate Rr on (001) silicon with lattice parameter al, adding misfit gg per unit thickness. Gliding threading arms relieve the strain by lengthening two perpendicular arrays of misfit dislocations, whose Burgers vectors have in-plane edge component bs = al/(2√2). The total number of arms per unit area, rr, is held constant and shared equally between the arrays. The mean arm speed is a constant KK times the compressive surface strain, which is small and equal in both directions.

In this model, the strain et at time tt changes at the rate gg·Rr − bs·rr·KK·et/2: misfit added by grading minus relief by glide. The theorems check the solution et = ess + (e0 − ess)·exp(−bs·rr·KK·tt/2), where e0 is the initial strain and ess = 2·gg·Rr/(bs·rr·KK) is the steady strain. The parameters al, gg, Rr, KK, rr and e0 are positive.
-/

open Real

namespace SurfaceStrainOfAGradedSige

/-- At any positive time tt, the time derivative of the strain et = ess + (e0 − ess)·exp(−bs·rr·KK·tt/2) equals the grading rate gg·Rr minus the relief rate bs·rr·KK·et/2. -/
theorem exponential_strain_satisfies_rate_equation (al gg Rr tt KK e0 rr bs ess et : ℝ) (hal : 0 < al) (hgg : 0 < gg) (hRr : 0 < Rr)
    (htt : 0 < tt) (hKK : 0 < KK) (he0 : 0 < e0) (hrr : 0 < rr) (ebs : bs = al / (2 * √2))
    (eess : ess = 2 * gg * Rr / (bs * rr * KK))
    (eet : et = ess + (e0 - ess) * exp ((-bs) * rr * KK * tt / 2)) :
    deriv (fun tt ↦ 2 * gg * Rr / (al / (2 * √2) * rr * KK) + (e0 - 2 * gg * Rr / (al / (2 * √2) * rr * KK)) * exp ((-(al / (2 * √2))) * rr * KK * tt / 2)) tt = gg * Rr - bs * rr * KK * et / 2 := by
  subst eet eess ebs
  have hder : HasDerivAt (fun tt ↦ 2 * gg * Rr / (al / (2 * √2) * rr * KK) + (e0 - 2 * gg * Rr / (al / (2 * √2) * rr * KK)) * exp ((-(al / (2 * √2))) * rr * KK * tt / 2)) _ tt :=
    ((((hasDerivAt_id' _).const_mul ((-(al / (2 * √2))) * rr * KK)).div_const 2).exp.const_mul (e0 - 2 * gg * Rr / (al / (2 * √2) * rr * KK))).const_add (2 * gg * Rr / (al / (2 * √2) * rr * KK))
  rw [hder.deriv]
  field_simp
  ring

/-- At time zero, the exponential expression for the surface strain equals the initial strain e0. -/
theorem exponential_strain_at_time_zero_eq_initial_strain (al gg Rr KK e0 rr : ℝ) (hal : 0 < al) (hgg : 0 < gg) (hRr : 0 < Rr) (hKK : 0 < KK)
    (he0 : 0 < e0) (hrr : 0 < rr) :
    2 * gg * Rr / (al / (2 * √2) * rr * KK) + (e0 - 2 * gg * Rr / (al / (2 * √2) * rr * KK)) * exp ((-(al / (2 * √2))) * rr * KK * 0 / 2) = e0 := by
  norm_num

end SurfaceStrainOfAGradedSige
